import Mathlib

/-!
# Carrier-induced strain in a cubic crystal

A cubic crystal, such as boron-doped silicon, strains under its charge carriers. The carriers are independent and fixed in number, and the elastic energy is quadratic in strain. Strains are measured from the undoped, unstressed crystal.

At zero strain, u1 and u2 are the energies of two conduction states, and v1, v2, v3 those of three valence states. The sum of the normal strains, th, shifts them by acs·th and avs·th. The thermal energy kT is tau.

The normal strains along the cube axes are e1, e2, e3, and the engineering shears are g1, g2, g3. W is the elastic energy per reference volume, with elastic constants s11, s12, s44 (C₁₁, C₁₂, C₄₄).

P is the number of holes per reference volume, equal to that of boron ions. Putting in one ion costs a free energy that changes with strain by gs·th. A strain-dependent change of the energy zero adds cs·th to every electron energy.
-/

open Real

namespace CarrierInducedStrainInACubic

/-- For one electron in two conduction states and two holes in three valence states, the derivative of the carriers' free energy with respect to th is acs − 2·avs, whatever the level energies and the temperature. -/
theorem deriv_carrier_free_energy_one_electron_two_holes (u1 u2 v1 v2 v3 acs avs th tau : ℝ) (htau : 0 < tau) :
    deriv (fun th ↦ (-tau) * log ((exp ((-(u1 + acs * th)) / tau) + exp ((-(u2 + acs * th)) / tau)) * (exp ((v1 + v2 + 2 * avs * th) / tau) + exp ((v1 + v3 + 2 * avs * th) / tau) + exp ((v2 + v3 + 2 * avs * th) / tau)))) th = acs - 2 * avs := by
  have hder : HasDerivAt (fun th ↦ (-tau) * log ((exp ((-(u1 + acs * th)) / tau) + exp ((-(u2 + acs * th)) / tau)) * (exp ((v1 + v2 + 2 * avs * th) / tau) + exp ((v1 + v3 + 2 * avs * th) / tau) + exp ((v2 + v3 + 2 * avs * th) / tau)))) _ th :=
    (((((((hasDerivAt_id' _).const_mul acs).const_add u1).fun_neg.div_const tau).exp.fun_add ((((hasDerivAt_id' _).const_mul acs).const_add u2).fun_neg.div_const tau).exp).fun_mul ((((((hasDerivAt_id' _).const_mul (2 * avs)).const_add (v1 + v2)).div_const tau).exp.fun_add ((((hasDerivAt_id' _).const_mul (2 * avs)).const_add (v1 + v3)).div_const tau).exp).fun_add ((((hasDerivAt_id' _).const_mul (2 * avs)).const_add (v2 + v3)).div_const tau).exp)).log (by positivity)).const_mul (-tau)
  rw [hder.deriv]
  field_simp
  ring

/-- The elastic energy density of a cubic crystal splits into a term in the square of the summed normal strains, a term in the squared differences of the normal strains, and a shear term. -/
theorem elastic_energy_eq_volume_part_add_shape_part (e1 e2 e3 g1 g2 g3 s11 s12 s44 W : ℝ) (hs11 : 0 < s11) (hs12 : 0 < s12) (hs44 : 0 < s44)
    (eW : W = s11 * (e1 ^ 2 + e2 ^ 2 + e3 ^ 2) / 2 + s12 * (e1 * e2 + e2 * e3 + e3 * e1) + s44 * (g1 ^ 2 + g2 ^ 2 + g3 ^ 2) / 2) :
    W = (s11 + 2 * s12) / 6 * (e1 + e2 + e3) ^ 2 + (s11 - s12) / 6 * ((e1 - e2) ^ 2 + (e2 - e3) ^ 2 + (e3 - e1) ^ 2) + s44 * (g1 ^ 2 + g2 ^ 2 + g3 ^ 2) / 2 := by
  subst eW
  ring

/-- The formula for the normal strain that holes and boron ions together produce in the free crystal keeps its value when cs is added to both avs and gs. -/
theorem total_strain_invariant_under_energy_zero_shift (s11 s12 P avs cs gs : ℝ) (hs11 : 0 < s11) (hs12 : 0 < s12) (hP : 0 < P) :
    ((avs + cs) * P - (gs + cs) * P) / (s11 + 2 * s12) = (avs - gs) * P / (s11 + 2 * s12) := by
  ring

end CarrierInducedStrainInACubic
